import Mathlib

/-!
# Adsorbate coverage on a terrace swept by steps

A metal crystal grows by steps that pass each point at equal intervals τ. An additive at constant concentration C adsorbs on equivalent, independent terrace sites. An empty site fills at the rate A = k_a·C and a filled site empties at the rate B = k_d. The coverage θ, the probability that a site is occupied, obeys dθ/dt = A − (A + B)θ and has the equilibrium value θ_eq = A/(A + B). Here t is the age of a terrace patch and q is its initial coverage.

Each step buries a fraction p of the adsorbate it meets and lifts the remainder onto the new terrace. The dimensionless exposure time is x = (A + B)τ. During one exposure, a relative coverage θ/θ_eq that starts at s becomes 1 + (s − 1)·exp(−x).
-/

open Real

namespace AdsorbateCoverageOnATerraceSwept

/-- For positive t, A, B and q, the coverage θ(t) = θ_eq + (q − θ_eq)·exp(−(A + B)t), with θ_eq = A/(A + B), satisfies the rate equation dθ/dt = A − (A + B)θ. -/
theorem coverage_satisfies_adsorption_rate_equation (t A B q : ℝ) (ht : 0 < t) (hA : 0 < A) (hB : 0 < B) (hq : 0 < q) :
    deriv (fun t ↦ A / (A + B) + (q - A / (A + B)) * exp ((-(A + B)) * t)) t = A - (A + B) * (A / (A + B) + (q - A / (A + B)) * exp ((-(A + B)) * t)) := by
  have hder : HasDerivAt (fun t ↦ A / (A + B) + (q - A / (A + B)) * exp ((-(A + B)) * t)) _ t :=
    (((hasDerivAt_id' _).const_mul (-(A + B))).exp.const_mul (q - A / (A + B))).const_add (A / (A + B))
  rw [hder.deriv]
  field_simp
  ring

/-- For positive x and p and a nonzero denominator, the relative coverage θ/θ_eq = [1 − exp(−x)]/[1 − (1 − p)·exp(−x)] just before a step arrives returns to the same value after the step leaves the fraction 1 − p of it and the new terrace undergoes one exposure. -/
theorem coverage_repeats_after_partial_burial_and_exposure (x p : ℝ) (hx : 0 < x) (hp : 0 < p) (hne : 1 - (1 - p) * exp (-x) ≠ 0) :
    1 + ((1 - p) * (1 - exp (-x)) / (1 - (1 - p) * exp (-x)) - 1) * exp (-x) = (1 - exp (-x)) / (1 - (1 - p) * exp (-x)) := by
  field_simp
  ring

end AdsorbateCoverageOnATerraceSwept
